import Mathlib

/-!
# Interference phase and stripe slopes in a quantum Hall Fabry-Pérot cavity

In a quantum Hall Fabry-Pérot cavity with nu filled Landau levels, the innermost edge channel interferes. Moving this edge from its reference position adds nI electrons; the island inside has nL excess electrons. The energy is KI·nI²/2 + KIL·nI·nL + KL·nL²/2.

The interference phase divided by 2π is ph + nI, where ph is the magnetic flux through the reference area in units of the flux quantum phz = h/e. The island has nL = nn + nu·ph − qq: nn is the number of localized electrons minus localized holes, relative to nu filled levels, and qq is the number of electrons that neutralizes the background and gate charge.

The reference area is Az + az·v at gate voltage v, with Az its value at v = 0 and az its derivative with respect to v. Bv is the variable magnetic field, Bz a fixed value of it.
-/

open Real

namespace InterferencePhaseAndStripeSlopesIn

/-- The derivative of the energy with respect to the edge electron number nI, at fixed nL, is KI·(nI + KIL·nL/KI). -/
theorem deriv_energy_wrt_edge_charge (KI KIL KL nI nL : ℝ) (hKI : 0 < KI) (hKIL : 0 < KIL) (hKL : 0 < KL) (hnI : 0 < nI)
    (hnL : 0 < nL) :
    deriv (fun nI ↦ KI * nI ^ 2 / 2 + KIL * nI * nL + KL * nL ^ 2 / 2) nI = KI * (nI + KIL * nL / KI) := by
  have hder : HasDerivAt (fun nI ↦ KI * nI ^ 2 / 2 + KIL * nI * nL + KL * nL ^ 2 / 2) _ nI :=
    (((((hasDerivAt_id' _).fun_pow 2).const_mul KI).div_const 2).fun_add (((hasDerivAt_id' _).const_mul KIL).mul_const nL)).add_const (KL * nL ^ 2 / 2)
  rw [hder.deriv]
  field_simp
  ring

/-- With the edge electron number nI = −KIL·nL/KI, the energy becomes (KL − KIL²/KI)·nL²/2. -/
theorem energy_at_relaxed_edge_charge (KI KIL KL nL : ℝ) (hKI : 0 < KI) (hKIL : 0 < KIL) (hKL : 0 < KL) (hnL : 0 < nL) :
    KI * ((-KIL) * nL / KI) ^ 2 / 2 + KIL * ((-KIL) * nL / KI) * nL + KL * nL ^ 2 / 2 = (KL - KIL ^ 2 / KI) * nL ^ 2 / 2 := by
  field_simp
  ring

/-- If the edge charge cancels the island charge, nI = −nL, the interference phase divided by 2π equals qq − (nu − 1)·ph − nn. -/
theorem phase_when_edge_cancels_island_charge (ph nn nu qq : ℝ) (hph : 0 < ph) (hnn : 0 < nn) (hnu : 0 < nu) (hqq : 0 < qq) :
    ph - (nn + nu * ph - qq) = qq - (nu - 1) * ph - nn := by
  ring

/-- In the plane of gate voltage and magnetic field, the slope dB/dv of a line of constant flux through the reference area is −Bv·az/(Az + az·v). -/
theorem stripe_slope_at_constant_flux (Bv Az az v phz : ℝ) (hBv : 0 < Bv) (hAz : 0 < Az) (haz : 0 < az) (hv : 0 < v)
    (hphz : 0 < phz) (hne : deriv (fun Bv ↦ Bv * (Az + az * v) / phz) Bv ≠ 0) :
    (-deriv (fun v ↦ Bv * (Az + az * v) / phz) v) / deriv (fun Bv ↦ Bv * (Az + az * v) / phz) Bv = (-Bv) * az / (Az + az * v) := by
  have hder1 : HasDerivAt (fun v ↦ Bv * (Az + az * v) / phz) _ v :=
    ((((hasDerivAt_id' _).const_mul az).const_add Az).const_mul Bv).div_const phz
  have hder2 : HasDerivAt (fun Bv ↦ Bv * (Az + az * v) / phz) _ Bv :=
    ((hasDerivAt_id' _).mul_const (Az + az * v)).div_const phz
  rw [hder1.deriv, hder2.deriv]
  field_simp

/-- For a gate that keeps the cavity neutral at the field Bz, so that qq = nu·Bz·(Az + az·v)/phz, a line of constant qq − (nu − 1)·ph has the slope dB/dv = Bz·az/((nu − 1)·(Az + az·v)) at that field. -/
theorem stripe_slope_coulomb_dominated_neutral_cavity (nu Bz Az az v phz : ℝ) (hnu : 0 < nu) (hBz : 0 < Bz) (hAz : 0 < Az) (haz : 0 < az)
    (hv : 0 < v) (hphz : 0 < phz)
    (hne : deriv (fun Bv ↦ nu * Bz * (Az + az * v) / phz - (nu - 1) * Bv * (Az + az * v) / phz) Bz ≠ 0)
    (hne1 : (nu - 1) * (Az + az * v) ≠ 0) :
    (-deriv (fun v ↦ nu * Bz * (Az + az * v) / phz - (nu - 1) * Bz * (Az + az * v) / phz) v) / deriv (fun Bv ↦ nu * Bz * (Az + az * v) / phz - (nu - 1) * Bv * (Az + az * v) / phz) Bz = Bz * az / ((nu - 1) * (Az + az * v)) := by
  have hder1 : HasDerivAt (fun v ↦ nu * Bz * (Az + az * v) / phz - (nu - 1) * Bz * (Az + az * v) / phz) _ v :=
    (((((hasDerivAt_id' _).const_mul az).const_add Az).const_mul (nu * Bz)).div_const phz).fun_sub (((((hasDerivAt_id' _).const_mul az).const_add Az).const_mul ((nu - 1) * Bz)).div_const phz)
  have hder2 : HasDerivAt (fun Bv ↦ nu * Bz * (Az + az * v) / phz - (nu - 1) * Bv * (Az + az * v) / phz) _ Bz :=
    ((((hasDerivAt_id' _).const_mul (nu - 1)).mul_const (Az + az * v)).div_const phz).const_sub (nu * Bz * (Az + az * v) / phz)
  rw [hder1.deriv, hder2.deriv]
  field_simp
  ring

end InterferencePhaseAndStripeSlopesIn
